import Mathlib

/-!
# Helical and collinear stacks with competing interlayer exchange

Identical magnetic layers of classical moments form a stack closed into a ring. A pair of moments with exchange constant J has energy −J s·s′, where s and s′ are their unit vectors. Summed over one layer, the exchange constants of a moment are a for an adjacent layer and −kk for a second-neighbour layer, with kk > 0. If the magnetisation turns by φ per layer, the interlayer coupling sum is j(φ) = 2a cos φ − 2kk cos 2φ, and the interlayer energy per moment is −j/2. For |a| < 4kk, j is largest at cos φ = a/(4kk), with the value 2kk + a²/(4kk).

For a ring of five layers, v0 to v4 are the layer vectors' components along one fixed axis. Ering is their contribution to the interlayer energy, divided by the number of moments in one layer. Wring sums the squares of both adjacent components added together minus a/(2kk) times the layer's own.
-/

open Real

namespace HelicalAndCollinearStacksWithCompeting

/-- The interlayer coupling sum j of the helix with cos φ = a/(4kk) minus that of the ferromagnetic stack (φ = 0) equals (a − 4kk)²/(4kk). -/
theorem helix_sub_ferromagnetic_coupling_sum (a kk : ℝ) (hkk : 0 < kk) :
    2 * kk + a ^ 2 / (4 * kk) - (2 * a - 2 * kk) = (a - 4 * kk) ^ 2 / (4 * kk) := by
  field_simp
  ring

/-- The interlayer coupling sum j of the helix with cos φ = a/(4kk) minus that of the alternating stack (φ = π) equals (a + 4kk)²/(4kk). -/
theorem helix_sub_alternating_coupling_sum (a kk : ℝ) (hkk : 0 < kk) :
    2 * kk + a ^ 2 / (4 * kk) - ((-2) * a - 2 * kk) = (a + 4 * kk) ^ 2 / (4 * kk) := by
  field_simp
  ring

/-- For one component of the layer vectors on a ring of five layers, the interlayer energy equals kk/2 times the sum of squares Wring, minus kk + a²/(8kk) times the sum of the squared components. -/
theorem five_layer_interlayer_energy_eq_sum_of_squares (a kk v0 v1 v2 v3 v4 Ering Wring : ℝ) (hkk : 0 < kk)
    (eEring : Ering = (-a) * (v0 * v1 + v1 * v2 + v2 * v3 + v3 * v4 + v4 * v0) + kk * (v0 * v2 + v1 * v3 + v2 * v4 + v3 * v0 + v4 * v1))
    (eWring : Wring = (v4 + v1 - a * v0 / (2 * kk)) ^ 2 + (v0 + v2 - a * v1 / (2 * kk)) ^ 2 + (v1 + v3 - a * v2 / (2 * kk)) ^ 2 + (v2 + v4 - a * v3 / (2 * kk)) ^ 2 + (v3 + v0 - a * v4 / (2 * kk)) ^ 2) :
    kk / 2 * Wring - (kk + a ^ 2 / (8 * kk)) * (v0 ^ 2 + v1 ^ 2 + v2 ^ 2 + v3 ^ 2 + v4 ^ 2) = Ering := by
  subst eWring eEring
  field_simp
  ring

end HelicalAndCollinearStacksWithCompeting
